import Mathlib

/-!
# Mean-field random-field Ising hysteresis: the jump near critical disorder and a lattice model of nitrogen in aerogel

In the zero-temperature mean-field random-field Ising model with coupling J, external field H, magnetisation M and Gaussian disorder of standard deviation R, put u = (JM + H)/R. Just below the critical disorder, H/R = −a²u/2 + u³/6 to leading order, with a > 0. The rising branch jumps at the local maximum u = −a, of height a³/3.

Nitrogen in silica aerogel is modelled on a lattice with zz neighbours per cell. Each cell is a pore with probability q, otherwise silica. Neighbouring filled pores attract with energy ww; a filled pore and a silica neighbour attract with energy yy·ww. The chemical potential is mu. A given pore has kk silica neighbours and mm filled neighbours. Writing filled and empty pores as spins +1 and −1 gives the coupling ww/4 and the on-site field mu/2 + zz·ww/4 + (2·yy − 1)·ww·kk/4.
-/

open Real

namespace MeanFieldRandomFieldIsingHysteresis

/-- The cubic −a²u/2 + u³/6 for H/R, minus its local maximum value a³/3, equals (u + a)²(u − 2a)/6. The double root u = −a is where the jump starts, and the simple root u = 2a is where it lands. -/
theorem cubic_field_minus_local_maximum_factorises (a u : ℝ) (ha : 0 < a) :
    (-a ^ 2) * u / 2 + u ^ 3 / 6 - a ^ 3 / 3 = (u + a) ^ 2 * (u - 2 * a) / 6 := by
  ring

/-- The energy change on turning a pore's spin up is −2 times the sum of its on-site field and the field (ww/4)(2·mm − (zz − kk)) of its pore neighbours. For positive ww, yy, zz, kk and mm, this equals −ww·mm − mu − yy·ww·kk, the change in grand energy on filling the pore. -/
theorem spin_flip_energy_eq_pore_filling_energy (ww yy zz kk mm mu : ℝ) (hww : 0 < ww) (hyy : 0 < yy) (hzz : 0 < zz) (hkk : 0 < kk)
    (hmm : 0 < mm) :
    (-2) * (ww / 4 * (2 * mm - (zz - kk)) + mu / 2 + zz * ww / 4 + (2 * yy - 1) * ww * kk / 4) = (-ww) * mm - mu - yy * ww * kk := by
  ring

/-- With the number of silica neighbours set to its mean zz·(1 − q), the on-site field equals (mu − μ*)/2, where μ* = −(zz·ww/2)[1 + (2·yy − 1)(1 − q)]. -/
theorem mean_onsite_field_eq_half_chemical_potential_offset (q ww yy zz mu : ℝ) (hq : 0 < q) (hww : 0 < ww) (hyy : 0 < yy) (hzz : 0 < zz) :
    mu / 2 + zz * ww / 4 + (2 * yy - 1) * ww * zz * (1 - q) / 4 = (mu + zz * ww / 2 * (1 + (2 * yy - 1) * (1 - q))) / 2 := by
  ring

end MeanFieldRandomFieldIsingHysteresis
